import Mathlib

/-!
# Oxygen potential profile in a porous La₀.₈Sr₀.₂CoO₃₋δ electrode

A porous La₀.₈Sr₀.₂CoO₃₋δ electrode of thickness H touches an oxide-ion electrolyte at x = 0. No oxide ions pass its outer face x = H. Oxygen moves along the solid and exchanges with pore gas of fixed composition; both laws are linear with uniform coefficients, and the electrochemical potential of the electrons is uniform.

The chemical potential of oxygen in the solid deviates from equilibrium with the gas by u(x)·exp(st), with s real. Then w²u″ = q²u with q = √(1 + st₀), where 1 + st₀ > 0 and t₀ is the time constant with which surface exchange alone removes excess oxygen. The length w is the depth over which a steady deviation (s = 0, q = 1) falls by a factor e in a very thick electrode. The profile is u(x)/u(0) = cosh(q(H − x)/w)/cosh(qH/w).
-/

open Real

namespace OxygenPotentialProfileInAPorous

/-- The profile u(x)/u(0) has zero slope at the outer face x = H. -/
theorem profile_slope_zero_at_outer_face (H q w : ℝ) (hH : 0 < H) (hq : 0 < q) (hw : 0 < w) :
    deriv (fun x ↦ cosh (q * (H - x) / w) / cosh (q * H / w)) H = 0 := by
  have hder : HasDerivAt (fun x ↦ cosh (q * (H - x) / w) / cosh (q * H / w)) _ H :=
    ((((hasDerivAt_id' _).const_sub H).const_mul q).div_const w).cosh.div_const (cosh (q * H / w))
  rw [hder.deriv]
  norm_num

/-- At the electrolyte contact x = 0, the negative slope of the profile u(x)/u(0) is (q/w)·tanh(qH/w). -/
theorem neg_profile_slope_at_electrolyte_contact (H q w : ℝ) (hH : 0 < H) (hq : 0 < q) (hw : 0 < w) :
    -deriv (fun x ↦ cosh (q * (H - x) / w) / cosh (q * H / w)) 0 = q / w * tanh (q * H / w) := by
  have hder : HasDerivAt (fun x ↦ cosh (q * (H - x) / w) / cosh (q * H / w)) _ 0 :=
    ((((hasDerivAt_id' _).const_sub H).const_mul q).div_const w).cosh.div_const (cosh (q * H / w))
  rw [hder.deriv]
  simp only [Real.sinh_eq, Real.cosh_eq, Real.tanh_eq_sinh_div_cosh]
  field_simp
  ring

end OxygenPotentialProfileInAPorous
